import Mathlib

/-!
# Time correlation of the Rayleigh line in a temperature gradient

An incompressible liquid at rest carries a uniform temperature gradient g along z. Fluctuations are linearized, gravity and walls are left out, and the noise has its equilibrium strength. The wave vector, of length k, is perpendicular to the gradient. D is the thermal diffusivity, v the kinematic viscosity (v ≠ D), and t the time lag.

Per volume, Q is the equilibrium mean square of the temperature Fourier amplitude, W the mean square of the z-velocity amplitude, and Cx = −gW/((D + v)k²) their equal-time cross-correlation in the gradient. The temperature autocorrelation, to which the Rayleigh signal is proportional, is taken as

corr = Q[(1 + AT) exp(−Dk²t) − An exp(−vk²t)],

where An = (W/Q)g²/((v² − D²)k⁴) and AT = (v/D)An. The parameters D, v, k, g, W and Q are positive.
-/

open Real

namespace TimeCorrelationOfTheRayleighLine

/-- For t > 0, the time derivative of the two-exponential temperature correlation equals the conduction term −Dk²·corr minus g times the velocity–temperature correlation Cx·exp(−vk²t). -/
theorem temperature_correlation_satisfies_relaxation_equation (D v k g W Q t Cx An AT corr : ℝ) (hD : 0 < D) (hv : 0 < v) (hk : 0 < k) (hg : 0 < g)
    (hW : 0 < W) (hQ : 0 < Q) (ht : 0 < t) (hne : (v ^ 2 - D ^ 2) * k ^ 4 ≠ 0)
    (eCx : Cx = (-g) * W / ((D + v) * k ^ 2))
    (eAn : An = W / Q * g ^ 2 / ((v ^ 2 - D ^ 2) * k ^ 4)) (eAT : AT = v / D * An)
    (ecorr : corr = Q * ((1 + AT) * exp ((-D) * k ^ 2 * t) - An * exp ((-v) * k ^ 2 * t))) :
    deriv (fun t ↦ Q * ((1 + v / D * (W / Q * g ^ 2 / ((v ^ 2 - D ^ 2) * k ^ 4))) * exp ((-D) * k ^ 2 * t) - W / Q * g ^ 2 / ((v ^ 2 - D ^ 2) * k ^ 4) * exp ((-v) * k ^ 2 * t))) t = (-D) * k ^ 2 * corr - g * Cx * exp ((-v) * k ^ 2 * t) := by
  subst ecorr eAT eAn eCx
  have hder : HasDerivAt (fun t ↦ Q * ((1 + v / D * (W / Q * g ^ 2 / ((v ^ 2 - D ^ 2) * k ^ 4))) * exp ((-D) * k ^ 2 * t) - W / Q * g ^ 2 / ((v ^ 2 - D ^ 2) * k ^ 4) * exp ((-v) * k ^ 2 * t))) _ t :=
    ((((hasDerivAt_id' _).const_mul ((-D) * k ^ 2)).exp.const_mul (1 + v / D * (W / Q * g ^ 2 / ((v ^ 2 - D ^ 2) * k ^ 4)))).fun_sub (((hasDerivAt_id' _).const_mul ((-v) * k ^ 2)).exp.const_mul (W / Q * g ^ 2 / ((v ^ 2 - D ^ 2) * k ^ 4)))).const_mul Q
  rw [hder.deriv]
  grind

/-- The excess of the two-exponential temperature correlation over the equilibrium decay Q·exp(−Dk²t) has zero slope at t = 0. -/
theorem excess_correlation_has_zero_initial_slope (D v k g W Q : ℝ) (hD : 0 < D) (hv : 0 < v) (hk : 0 < k) (hg : 0 < g) (hW : 0 < W)
    (hQ : 0 < Q) (hne : (v ^ 2 - D ^ 2) * k ^ 4 ≠ 0) :
    deriv (fun t ↦ Q * ((1 + v / D * (W / Q * g ^ 2 / ((v ^ 2 - D ^ 2) * k ^ 4))) * exp ((-D) * k ^ 2 * t) - W / Q * g ^ 2 / ((v ^ 2 - D ^ 2) * k ^ 4) * exp ((-v) * k ^ 2 * t)) - Q * exp ((-D) * k ^ 2 * t)) 0 = 0 := by
  have hder : HasDerivAt (fun t ↦ Q * ((1 + v / D * (W / Q * g ^ 2 / ((v ^ 2 - D ^ 2) * k ^ 4))) * exp ((-D) * k ^ 2 * t) - W / Q * g ^ 2 / ((v ^ 2 - D ^ 2) * k ^ 4) * exp ((-v) * k ^ 2 * t)) - Q * exp ((-D) * k ^ 2 * t)) _ 0 :=
    (((((hasDerivAt_id' _).const_mul ((-D) * k ^ 2)).exp.const_mul (1 + v / D * (W / Q * g ^ 2 / ((v ^ 2 - D ^ 2) * k ^ 4)))).fun_sub (((hasDerivAt_id' _).const_mul ((-v) * k ^ 2)).exp.const_mul (W / Q * g ^ 2 / ((v ^ 2 - D ^ 2) * k ^ 4)))).const_mul Q).fun_sub (((hasDerivAt_id' _).const_mul ((-D) * k ^ 2)).exp.const_mul Q)
  rw [hder.deriv]
  field_simp
  ring

end TimeCorrelationOfTheRayleighLine
